import Mathlib

/-!
# Charge and heat transport in the electron fluid of graphene

Graphene's electron fluid flows slowly and uniformly, with momentum relaxation time τ and linear response to the electrochemical field Ef and temperature gradient G. Its velocity is u = D(q·n·Ef − s·G), its charge current J = q·n·u + sQ(Ef + mu·G/(q·T)), its heat current hh·u − mu·J/q. Here q is the elementary charge, n the hole minus electron density, mu its chemical potential, s the entropy density, T the temperature, hh = T·s + mu·n the enthalpy density, D = v²τ/hh with Dirac velocity v, and sQ the conductivity at u = G = 0. sig is ∂J/∂Ef; gam and kap0 are minus the G-derivatives of charge and heat current. Eoc is the field gam·G/sig, kapoc minus the heat current there over G. Separately, wl and bl are Dirac velocity and coupling at l = ln(Λ/k_BT), Λ being the cutoff energy; w0 and b0 are their values at l = 0.
-/

open Real

namespace ChargeAndHeatTransportInThe

/-- The derivative of the charge current with respect to the field, at fixed temperature gradient, is the conductivity sQ + q²n²D. -/
theorem deriv_charge_current_field_eq_conductivity (q n s T mu D sQ Ef G sig : ℝ) (hq : 0 < q) (hn : 0 < n) (hs : 0 < s) (hT : 0 < T)
    (hmu : 0 < mu) (hD : 0 < D) (hsQ : 0 < sQ) (hEf : 0 < Ef) (hG : 0 < G)
    (esig : sig = sQ + q ^ 2 * n ^ 2 * D) :
    deriv (fun Ef ↦ q * n * (D * (q * n * Ef - s * G)) + sQ * (Ef + mu * G / (q * T))) Ef = sig := by
  subst esig
  have hder : HasDerivAt (fun Ef ↦ q * n * (D * (q * n * Ef - s * G)) + sQ * (Ef + mu * G / (q * T))) _ Ef :=
    (((((hasDerivAt_id' _).const_mul (q * n)).sub_const (s * G)).const_mul D).const_mul (q * n)).fun_add (((hasDerivAt_id' _).add_const (mu * G / (q * T))).const_mul sQ)
  rw [hder.deriv]
  ring

/-- Minus the derivative of the charge current with respect to the temperature gradient, at fixed field, is gam = q·n·s·D − mu·sQ/(q·T). -/
theorem neg_deriv_charge_current_temp_gradient (q n s T mu D sQ Ef G gam : ℝ) (hq : 0 < q) (hn : 0 < n) (hs : 0 < s) (hT : 0 < T)
    (hmu : 0 < mu) (hD : 0 < D) (hsQ : 0 < sQ) (hEf : 0 < Ef) (hG : 0 < G)
    (egam : gam = q * n * s * D - mu * sQ / (q * T)) :
    -deriv (fun G ↦ q * n * (D * (q * n * Ef - s * G)) + sQ * (Ef + mu * G / (q * T))) G = gam := by
  subst egam
  have hder : HasDerivAt (fun G ↦ q * n * (D * (q * n * Ef - s * G)) + sQ * (Ef + mu * G / (q * T))) _ G :=
    (((((hasDerivAt_id' _).const_mul s).const_sub (q * n * Ef)).const_mul D).const_mul (q * n)).fun_add (((((hasDerivAt_id' _).const_mul mu).div_const (q * T)).const_add Ef).const_mul sQ)
  rw [hder.deriv]
  ring

/-- The derivative of the heat current with respect to the field, at fixed temperature gradient, is T times the thermoelectric coefficient gam. -/
theorem deriv_heat_current_field_eq_temp_mul_gam (q n s T mu D sQ Ef G gam : ℝ) (hq : 0 < q) (hn : 0 < n) (hs : 0 < s) (hT : 0 < T)
    (hmu : 0 < mu) (hD : 0 < D) (hsQ : 0 < sQ) (hEf : 0 < Ef) (hG : 0 < G)
    (egam : gam = q * n * s * D - mu * sQ / (q * T)) :
    deriv (fun Ef ↦ (T * s + mu * n) * (D * (q * n * Ef - s * G)) - mu * (q * n * (D * (q * n * Ef - s * G)) + sQ * (Ef + mu * G / (q * T))) / q) Ef = T * gam := by
  subst egam
  have hder : HasDerivAt (fun Ef ↦ (T * s + mu * n) * (D * (q * n * Ef - s * G)) - mu * (q * n * (D * (q * n * Ef - s * G)) + sQ * (Ef + mu * G / (q * T))) / q) _ Ef :=
    (((((hasDerivAt_id' _).const_mul (q * n)).sub_const (s * G)).const_mul D).const_mul (T * s + mu * n)).fun_sub ((((((((hasDerivAt_id' _).const_mul (q * n)).sub_const (s * G)).const_mul D).const_mul (q * n)).fun_add (((hasDerivAt_id' _).add_const (mu * G / (q * T))).const_mul sQ)).const_mul mu).div_const q)
  rw [hder.deriv]
  field_simp
  ring

/-- Minus the derivative of the heat current with respect to the temperature gradient, at fixed field, is kap0 = T·s²·D + mu²·sQ/(q²·T). -/
theorem neg_deriv_heat_current_temp_gradient (q n s T mu D sQ Ef G kap0 : ℝ) (hq : 0 < q) (hn : 0 < n) (hs : 0 < s) (hT : 0 < T)
    (hmu : 0 < mu) (hD : 0 < D) (hsQ : 0 < sQ) (hEf : 0 < Ef) (hG : 0 < G)
    (ekap0 : kap0 = T * s ^ 2 * D + mu ^ 2 * sQ / (q ^ 2 * T)) :
    -deriv (fun G ↦ (T * s + mu * n) * (D * (q * n * Ef - s * G)) - mu * (q * n * (D * (q * n * Ef - s * G)) + sQ * (Ef + mu * G / (q * T))) / q) G = kap0 := by
  subst ekap0
  have hder : HasDerivAt (fun G ↦ (T * s + mu * n) * (D * (q * n * Ef - s * G)) - mu * (q * n * (D * (q * n * Ef - s * G)) + sQ * (Ef + mu * G / (q * T))) / q) _ G :=
    (((((hasDerivAt_id' _).const_mul s).const_sub (q * n * Ef)).const_mul D).const_mul (T * s + mu * n)).fun_sub ((((((((hasDerivAt_id' _).const_mul s).const_sub (q * n * Ef)).const_mul D).const_mul (q * n)).fun_add (((((hasDerivAt_id' _).const_mul mu).div_const (q * T)).const_add Ef).const_mul sQ)).const_mul mu).div_const q)
  rw [hder.deriv]
  field_simp
  ring

/-- At the field gam·G/sig the charge current is zero. -/
theorem charge_current_zero_at_open_circuit_field (q n s T mu D sQ G gam sig Eoc : ℝ) (hq : 0 < q) (hn : 0 < n) (hs : 0 < s) (hT : 0 < T)
    (hmu : 0 < mu) (hD : 0 < D) (hsQ : 0 < sQ) (hG : 0 < G)
    (egam : gam = q * n * s * D - mu * sQ / (q * T)) (esig : sig = sQ + q ^ 2 * n ^ 2 * D)
    (eEoc : Eoc = gam * G / sig) :
    q * n * (D * (q * n * Eoc - s * G)) + sQ * (Eoc + mu * G / (q * T)) = 0 := by
  subst eEoc esig egam
  field_simp
  ring

/-- At the field gam·G/sig, minus the heat current divided by the temperature gradient equals kap0 − T·gam²/sig. -/
theorem open_circuit_thermal_conductivity_eq (q n s T mu D sQ G gam kap0 sig Eoc kapoc : ℝ) (hq : 0 < q) (hn : 0 < n) (hs : 0 < s)
    (hT : 0 < T) (hmu : 0 < mu) (hD : 0 < D) (hsQ : 0 < sQ) (hG : 0 < G)
    (egam : gam = q * n * s * D - mu * sQ / (q * T))
    (ekap0 : kap0 = T * s ^ 2 * D + mu ^ 2 * sQ / (q ^ 2 * T))
    (esig : sig = sQ + q ^ 2 * n ^ 2 * D) (eEoc : Eoc = gam * G / sig)
    (ekapoc : kapoc = (-((T * s + mu * n) * (D * (q * n * Eoc - s * G)) - mu * (q * n * (D * (q * n * Eoc - s * G)) + sQ * (Eoc + mu * G / (q * T))) / q)) / G) :
    kapoc = kap0 - T * gam ^ 2 / sig := by
  subst ekapoc eEoc esig ekap0 egam
  field_simp
  ring

/-- The combination kap0·sig − T·gam² equals sQ·D/T times the square of the enthalpy density. -/
theorem kap0_mul_sig_sub_temp_mul_gam_sq (q n s T mu D sQ gam hh kap0 sig : ℝ) (hq : 0 < q) (hn : 0 < n) (hs : 0 < s) (hT : 0 < T)
    (hmu : 0 < mu) (hD : 0 < D) (hsQ : 0 < sQ)
    (egam : gam = q * n * s * D - mu * sQ / (q * T)) (ehh : hh = T * s + mu * n)
    (ekap0 : kap0 = T * s ^ 2 * D + mu ^ 2 * sQ / (q ^ 2 * T))
    (esig : sig = sQ + q ^ 2 * n ^ 2 * D) :
    kap0 * sig - T * gam ^ 2 = sQ * D * hh ^ 2 / T := by
  subst esig ekap0 ehh egam
  field_simp
  ring

/-- For the velocity w0(1 + b0·l/4) and the coupling b0/(1 + b0·l/4), the derivative of the velocity with respect to l is one quarter of the product of coupling and velocity. -/
theorem deriv_running_velocity_eq_coupling_mul_velocity (w0 b0 l bl wl : ℝ) (hw0 : 0 < w0) (hb0 : 0 < b0) (hl : 0 < l)
    (ebl : bl = b0 / (1 + b0 * l / 4)) (ewl : wl = w0 * (1 + b0 * l / 4)) :
    deriv (fun l ↦ w0 * (1 + b0 * l / 4)) l = bl * wl / 4 := by
  subst ewl ebl
  have hder : HasDerivAt (fun l ↦ w0 * (1 + b0 * l / 4)) _ l :=
    ((((hasDerivAt_id' _).const_mul b0).div_const 4).const_add 1).const_mul w0
  rw [hder.deriv]
  field_simp

/-- The product of the running coupling and the running velocity equals its value at l = 0. -/
theorem coupling_mul_velocity_eq_initial (w0 b0 l bl wl : ℝ) (hw0 : 0 < w0) (hb0 : 0 < b0) (hl : 0 < l)
    (ebl : bl = b0 / (1 + b0 * l / 4)) (ewl : wl = w0 * (1 + b0 * l / 4)) :
    bl * wl = b0 * w0 := by
  subst ewl ebl
  field_simp

end ChargeAndHeatTransportInThe
